import Mathlib

/-!
# Sidewall gain from resputtering the floor of a cylindrical via

Ions sputter film atoms from the flat floor of a cylindrical via. The floor emits uniformly with a cosine distribution, and the atoms fly in straight lines and stick where they first touch the wall.

The height above the floor, divided by the via diameter, is s. Fs is the fraction of emitted atoms that cross the horizontal disc filling the via at this height. qs is the local gain of the sidewall there (atoms landing per wall area and time), divided by the number of atoms the floor emits per floor area and time.

Fs can be found by counting straight lines between two caps of the sphere through the rims of the floor and this disc. With the sphere radius as unit of length, g is the angle at the sphere's centre between a point on one cap and a point on the other. Their squared distance is 2 − 2 cos g.
-/

open Real

namespace SidewallGainFromResputteringTheFloor

/-- For two distinct points on a sphere of unit radius, the product of the cosines of the angles between their chord and the radii at its ends, divided by the squared chord length, is 1/4. The value is the same for every central angle g between the points. -/
theorem cap_exchange_kernel_eq_quarter (g : ℝ) (hg : 0 < g) (hne : (2 - 2 * cos g) ^ 2 ≠ 0) :
    (1 - cos g) ^ 2 / (2 - 2 * cos g) ^ 2 = 1 / 4 := by
  grind

/-- Minus one quarter of the derivative of the crossing fraction (√(1 + s²) − s)² with respect to s equals the local sidewall gain qs = Fs / (2√(1 + s²)). -/
theorem local_gain_eq_neg_quarter_deriv_crossing_fraction (s Fs qs : ℝ) (hs : 0 < s) (eFs : Fs = (√(1 + s ^ 2) - s) ^ 2)
    (eqs : qs = Fs / (2 * √(1 + s ^ 2))) :
    (-deriv (fun s ↦ (√(1 + s ^ 2) - s) ^ 2) s) / 4 = qs := by
  subst eqs eFs
  have hder : HasDerivAt (fun s ↦ (√(1 + s ^ 2) - s) ^ 2) _ s :=
    (((((hasDerivAt_id' _).fun_pow 2).const_add 1).sqrt (by positivity)).fun_sub (hasDerivAt_id' _)).fun_pow 2
  rw [hder.deriv]
  field_simp
  ring

end SidewallGainFromResputteringTheFloor
